import Mathlib

/-!
# Intermediate ground-state terms in the second hyperpolarizability

The second hyperpolarizability γ is written, without damping, as a sum over states and over all orderings of four photon energies with zero sum. The theorems concern terms in which the ground state is the middle intermediate state.

The first theorem treats γ(−ω;ω,0,0) of one electron in two identical quantum dots, with one state per dot. Here x is the tunnel splitting, w the photon energy ħω (w ≠ x) and p the magnitude of the transition dipole. The sums n1 and n2 collect the inverse energy products of the orderings whose last two photon energies add up to −w and to +w; each product occurs in two orderings.

In the other theorems, fa, fb, fc and fd are the photon energies in their order, with fa, fb and fc positive and fd = −(fa + fb + fc). The excitation energies of the excited states m and n are em and en.
-/

open Real

namespace IntermediateGroundStateTermsInThe

/-- For the double dot, the orderings whose last two photon energies do not cancel contribute 2p⁴(n1 − n2) to γ. This equals 2p⁴/w times the difference of the squares of 1/(x + w) + 1/x and 1/(x − w) + 1/x. -/
theorem nonzero_pair_sum_eq_difference_of_squares (x w p n1 n2 : ℝ) (hx : 0 < x) (hw : 0 < w) (hp : 0 < p) (hne : w * x * (x - w) ≠ 0)
    (hne1 : w * (x - w) * (x - w) ≠ 0) (hne2 : w * (x - w) * x ≠ 0) (hne3 : x - w ≠ 0)
    (en1 : n1 = 1 / (w * x * (x + w)) + 1 / (w * x * x) + 1 / (w * (x + w) * (x + w)) + 1 / (w * (x + w) * x))
    (en2 : n2 = 1 / (w * x * (x - w)) + 1 / (w * x * x) + 1 / (w * (x - w) * (x - w)) + 1 / (w * (x - w) * x)) :
    2 * p ^ 4 / w * ((1 / (x + w) + 1 / x) ^ 2 - (1 / (x - w) + 1 / x) ^ 2) = 2 * p ^ 4 * (n1 - n2) := by
  subst en2 en1
  field_simp
  ring

/-- The factor 1/((fc + fd)(en − fd)) splits into a term without the denominator fc + fd and the term 1/((fc + fd)(en + fc)), provided that none of these denominators is zero. -/
theorem ground_state_denominator_partial_fractions (fa fb fc en fd : ℝ) (hfa : 0 < fa) (hfb : 0 < fb) (hfc : 0 < fc) (hen : 0 < en)
    (hne : (fc + fd) * (en - fd) ≠ 0) (hne1 : (en + fc) * (en - fd) ≠ 0)
    (hne2 : (fc + fd) * (en + fc) ≠ 0) (efd : fd = -(fa + fb + fc)) :
    1 / ((fc + fd) * (en - fd)) = 1 / ((en + fc) * (en - fd)) + 1 / ((fc + fd) * (en + fc)) := by
  subst efd
  grind

/-- The term 1/((fc + fd)(em + fa)(en + fc)) changes sign when fa is exchanged with fc, fb with fd, and state m with state n, provided that its denominator is not zero. -/
theorem remaining_term_antisymmetric_under_exchange (fa fb fc em en fd : ℝ) (hfa : 0 < fa) (hfb : 0 < fb) (hfc : 0 < fc) (hem : 0 < em)
    (hen : 0 < en) (hne : (fc + fd) * (em + fa) * (en + fc) ≠ 0) (efd : fd = -(fa + fb + fc)) :
    1 / ((fc + fd) * (em + fa) * (en + fc)) = (-1) / ((fa + fb) * (en + fc) * (em + fa)) := by
  subst efd
  grind

end IntermediateGroundStateTermsInThe
